import Mathlib

/-!
# Wolfsberg-Helmholz shift of a metal d level: secular determinant and d orbitals in an octahedron

A metal d orbital and a ligand orbital, real and normalised, have diagonal energies HM and HL and overlap G. Their Wolfsberg-Helmholz coupling is Kk·G·(HM + HL)/2, with Kk a dimensionless constant. Here g = G² is the squared overlap, D = HM − HL the gap (positive for a donor ligand) and b = Kk·(HM + HL)/2 − HM the coupling energy. In the secular determinant x(x + D) − g(b − x)², x is the level's energy minus HM.

In the theorems on orbital shapes, x, y, z are instead Cartesian coordinates centred on the metal, with octahedral ligands on the axes. Omitting the common radial factor, d(z²) = (2z² − x² − y²)/2 and d(x²−y²) = (√3/2)(x² − y²); dsig and ddel are d functions of σ and δ symmetry about the x axis.
-/

open Real

namespace WolfsbergHelmholzShiftOfAMetal

/-- For positive gap D and squared overlap g, the secular determinant x(x + D) − g(b − x)², collected in powers of the level shift x, equals (1 − g)x² + (D + 2gb)x − gb². -/
theorem secular_determinant_as_quadratic_in_shift (x b D g : ℝ) (hD : 0 < D) (hg : 0 < g) :
    x * (x + D) - g * (b - x) ^ 2 = (1 - g) * x ^ 2 + (D + 2 * g * b) * x - g * b ^ 2 := by
  ring

/-- For positive gap D and squared overlap g, the discriminant (D + 2gb)² + 4(1 − g)gb² of the secular quadratic equals D² + 4gb(b + D). -/
theorem discriminant_of_secular_quadratic (b D g : ℝ) (hD : 0 < D) (hg : 0 < g) :
    (D + 2 * g * b) ^ 2 + 4 * (1 - g) * g * b ^ 2 = D ^ 2 + 4 * g * b * (b + D) := by
  ring

/-- When the Wolfsberg-Helmholz constant is 2, the coupling energy b equals the ligand diagonal energy HL. -/
theorem coupling_energy_eq_ligand_energy_for_constant_two (HM HL : ℝ) :
    2 * (HM + HL) / 2 - HM = HL := by
  ring

/-- The coupling energy b equals Kk − 1 times the mean of the two diagonal energies, minus half the gap HM − HL. -/
theorem coupling_energy_from_mean_energy_and_gap (HM HL Kk : ℝ) :
    Kk * (HM + HL) / 2 - HM = (Kk - 1) * (HM + HL) / 2 - (HM - HL) / 2 := by
  ring

/-- The orbital d(z²) is the combination of the σ function dsig and the δ function ddel about the x axis with coefficients −1/2 and −√3/2, respectively. -/
theorem dz2_sigma_delta_decomposition_about_x_axis (x y z ddel dsig : ℝ) (eddel : ddel = √3 / 2 * (y ^ 2 - z ^ 2))
    (edsig : dsig = (2 * x ^ 2 - y ^ 2 - z ^ 2) / 2) :
    (-dsig) / 2 - √3 / 2 * ddel = (2 * z ^ 2 - x ^ 2 - y ^ 2) / 2 := by
  subst edsig eddel
  field_simp
  rw [Real.sq_sqrt (by positivity)]
  ring

/-- The orbital d(x²−y²) is the combination of the σ function dsig and the δ function ddel about the x axis with coefficients √3/2 and −1/2, respectively. -/
theorem dx2_y2_sigma_delta_decomposition_about_x_axis (x y z ddel dsig : ℝ) (eddel : ddel = √3 / 2 * (y ^ 2 - z ^ 2))
    (edsig : dsig = (2 * x ^ 2 - y ^ 2 - z ^ 2) / 2) :
    √3 / 2 * dsig - ddel / 2 = √3 / 2 * (x ^ 2 - y ^ 2) := by
  subst edsig eddel
  ring

end WolfsbergHelmholzShiftOfAMetal
